import Mathlib

/-!
# Quick-dump rinsing: identities for dividing the rinse water among fills

A tank retains a liquid volume v after every dump. Each fill adds clean water, which mixes completely with the retained liquid; volumes add, and the dissolved contaminant leaves only through the drain. Water is measured in units of v, so a fill of size w divides the concentration by the dilution factor 1 + w, and the factors of successive cycles multiply. The residual fraction f is the final concentration divided by the initial one.

Both z and x denote the total rinse water divided by v; b is the water of one full fill divided by v; n is the number of equal fills, treated as a real variable. All four are positive, and log is the natural logarithm. For n equal fills, −log f = n·log(1 + z/n). In the derivation, this quantity lies between n·(z/n)/(1 + z/n) and z.
-/

open Real

namespace QuickDumpRinsingIdentitiesForDividing

/-- At fixed total water z, the derivative of −log f = n·log(1 + z/n) with respect to the number of fills n is log(1 + z/n) − (z/n)/(1 + z/n). -/
theorem deriv_log_dilution_wrt_number_of_fills (z n : ℝ) (hz : 0 < z) (hn : 0 < n) :
    deriv (fun n ↦ n * log (1 + z / n)) n = log (1 + z / n) - z / n / (1 + z / n) := by
  have hder : HasDerivAt (fun n ↦ n * log (1 + z / n)) _ n :=
    (hasDerivAt_id' _).fun_mul ((((hasDerivAt_const _ z).fun_div (hasDerivAt_id' _) (by positivity)).const_add 1).log (by positivity))
  rw [hder.deriv]
  field_simp
  ring

/-- The difference between z and n·(z/n)/(1 + z/n), the expressions that bound −log f from above and below, equals z²/(n + z). -/
theorem gap_between_log_dilution_bounds (z n : ℝ) (hz : 0 < z) (hn : 0 < n) :
    z - n * (z / n) / (1 + z / n) = z ^ 2 / (n + z) := by
  field_simp
  ring

/-- Spending x/5 on the first fill and dividing the remaining water equally among four more fills gives the total dilution factor (1 + x/5)⁵, that of five equal fills. -/
theorem first_fill_of_one_fifth_gives_five_equal_fill_dilution (x : ℝ) (hx : 0 < x) :
    (1 + x / 5) * (1 + (x - x / 5) / 4) ^ 4 = (1 + x / 5) ^ 5 := by
  ring

/-- The dilution factor of two half-fills of size b/2, each followed by a dump, divided by that of one full fill of size b, equals 1 + b²/(4(1 + b)). -/
theorem dilution_ratio_two_half_fills_to_one_full_fill (b : ℝ) (hb : 0 < b) :
    (1 + b / 2) ^ 2 / (1 + b) = 1 + b ^ 2 / (4 * (1 + b)) := by
  field_simp
  ring

end QuickDumpRinsingIdentitiesForDividing
